import Mathlib

/-!
# Bandwidth of a buckled metal–anion chain at small tilt

Metal atoms sit equally spaced on a straight line, with an anion between each pair displaced alternately up and down. Every metal–anion bond makes the angle w with the line (in radians, 0 ≤ w < π/4). Each metal has one σ orbital along its straight anion–metal–anion axis, and each anion has two p orbitals of equal energy in the plane of the chain. V > 0 is the σ coupling across one bond, for a p orbital pointing along it; there is no other hopping, and all orbitals are orthonormal. D ≥ 0 is the metal level minus the anion level. The width of the upper band is √(D²/4 + 4V² cos² w) − √(D²/4 + 4V² sin² w), which becomes 2V(cos w − sin w) at D = 0. The derivatives are those of these expressions with respect to w, at fixed V and D.
-/

open Real

namespace BandwidthOfABuckledMetalAnion

/-- For equal metal and anion levels, the bandwidth expression 2V(cos w − sin w) has the slope −2V with respect to the tilt angle at w = 0. -/
theorem deriv_bandwidth_at_zero_tilt_of_equal_levels (V : ℝ) (hV : 0 < V) :
    deriv (fun w ↦ 2 * V * (cos w - sin w)) 0 = (-2) * V := by
  have hder : HasDerivAt (fun w ↦ 2 * V * (cos w - sin w)) _ 0 :=
    ((hasDerivAt_id' _).cos.fun_sub (hasDerivAt_id' _).sin).const_mul (2 * V)
  rw [hder.deriv]
  norm_num

/-- For a metal level above the anion level, the derivative of the bandwidth expression with respect to the tilt angle is zero at w = 0. -/
theorem deriv_bandwidth_at_zero_tilt_eq_zero_of_pos_level_difference (V D : ℝ) (hV : 0 < V) (hD : 0 < D) :
    deriv (fun w ↦ √(D ^ 2 / 4 + 4 * V ^ 2 * (cos w) ^ 2) - √(D ^ 2 / 4 + 4 * V ^ 2 * (sin w) ^ 2)) 0 = 0 := by
  have hder : HasDerivAt (fun w ↦ √(D ^ 2 / 4 + 4 * V ^ 2 * (cos w) ^ 2) - √(D ^ 2 / 4 + 4 * V ^ 2 * (sin w) ^ 2)) _ 0 :=
    (((((hasDerivAt_id' _).cos.fun_pow 2).const_mul (4 * V ^ 2)).const_add (D ^ 2 / 4)).sqrt (by positivity)).fun_sub (((((hasDerivAt_id' _).sin.fun_pow 2).const_mul (4 * V ^ 2)).const_add (D ^ 2 / 4)).sqrt (by positivity))
  rw [hder.deriv]
  norm_num

end BandwidthOfABuckledMetalAnion
